import Mathlib

/-!
# Capacitance and energy fraction of a reverse-biased GaN diode with linearly rising doping

A GaN p-n diode of area A and permittivity ε is charged from zero to reverse voltage V. Assume one-sided depletion with a sharp edge, fully ionised donors and zero built-in potential. The donor density at distance x from the junction is gx. Here w is the depletion width and a = qg/ε, with q the elementary charge. Poisson's equation gives the voltage v = aw³/3, and the charge Q satisfies Q/(εA) = aw²/2. The differential capacitance is Coss = dQ/dv.

For a power law Coss ∝ v^(−m) with 0 ≤ m < 1, the energy fraction, meaning stored energy divided by final charge times V, is f = (1 − m)/(2 − m). The exponent m is 1/2 for uniform doping and 1/3 for linearly rising doping. Derivatives are taken with respect to w in the first theorem and m in the second.
-/

open Real

namespace CapacitanceAndEnergyFractionOfA

/-- For linearly rising doping with a > 0 and w > 0, the derivative of Q/(εA) = aw²/2 with respect to w, divided by the nonzero derivative of the voltage aw³/3 with respect to w, equals 1/w. This quotient represents Coss/(εA). -/
theorem linear_doping_normalized_capacitance_eq_inverse_width (w a : ℝ) (hw : 0 < w) (ha : 0 < a) (hne : deriv (fun w ↦ a * w ^ 3 / 3) w ≠ 0) :
    deriv (fun w ↦ a * w ^ 2 / 2) w / deriv (fun w ↦ a * w ^ 3 / 3) w = 1 / w := by
  have hder1 : HasDerivAt (fun w ↦ a * w ^ 2 / 2) _ w :=
    (((hasDerivAt_id' _).fun_pow 2).const_mul a).div_const 2
  have hder2 : HasDerivAt (fun w ↦ a * w ^ 3 / 3) _ w :=
    (((hasDerivAt_id' _).fun_pow 3).const_mul a).div_const 3
  rw [hder1.deriv, hder2.deriv]
  field_simp
  ring

/-- For m > 0 and m ≠ 2, the expression (1 − m)/(2 − m), which is the energy fraction f when m < 1, has derivative −1/(2 − m)² with respect to the exponent m. -/
theorem energy_fraction_derivative_wrt_exponent (m : ℝ) (hm : 0 < m) (hne : 2 - m ≠ 0) (hne1 : (2 - m) ^ 2 ≠ 0) :
    deriv (fun m ↦ (1 - m) / (2 - m)) m = (-1) / (2 - m) ^ 2 := by
  have hder : HasDerivAt (fun m ↦ (1 - m) / (2 - m)) _ m :=
    ((hasDerivAt_id' _).const_sub 1).fun_div ((hasDerivAt_id' _).const_sub 2) hne
  rw [hder.deriv]
  ring

end CapacitanceAndEnergyFractionOfA
